import Mathlib

/-!
# Pressure limit and outgassing profile of a gas-filled EUV path

Extreme-ultraviolet light of one wavelength crosses a uniform ideal gas that removes photons only by linear absorption. T is the required transmission of the gas, s the absorption cross-section per molecule, l the path length in the gas, and g the Boltzmann constant times the gas temperature. The highest allowed pressure is pf = g·log(1/T)/(s·l), with the natural logarithm.

In a second model, the path is a straight tube of length l at uniform temperature in a steady state. Its wall releases gas at the constant rate q per unit length, in pressure times volume per time and length. The gas flow along the tube is −C·dp/dz, with p the pressure and z the distance from the entrance. Both ends are held at the pressure pe. The resulting profile is p(z) = pe + q·z·(l − z)/(2C).
-/

open Real

namespace PressureLimitAndOutgassingProfileOf

/-- The logarithmic derivative of the highest allowed pressure with respect to the required transmission, (T/pf)·dpf/dT, equals −1/log(1/T). The cross-section, path length and gas temperature are held fixed. -/
theorem pressure_limit_sensitivity_to_transmission (s l g T pf : ℝ) (hs : 0 < s) (hl : 0 < l) (hg : 0 < g) (hT : 0 < T) (hne : pf ≠ 0)
    (hne1 : log (1 / T) ≠ 0) (epf : pf = g * log (1 / T) / (s * l)) :
    T * deriv (fun T ↦ g * log (1 / T) / (s * l)) T / pf = (-1) / log (1 / T) := by
  subst epf
  have hder : HasDerivAt (fun T ↦ g * log (1 / T) / (s * l)) _ T :=
    ((((hasDerivAt_const _ 1).fun_div (hasDerivAt_id' _) (by positivity)).log (by positivity)).const_mul g).div_const (s * l)
  rw [hder.deriv]
  field_simp
  ring

/-- At the middle of the tube, z = l/2, the parabolic pressure profile has the value pe + q·l²/(8C). -/
theorem midpoint_pressure_of_outgassing_tube (l q C pe : ℝ) (hl : 0 < l) (hq : 0 < q) (hC : 0 < C) (hpe : 0 < pe) :
    pe + q * (l / 2) * (l - l / 2) / (2 * C) = pe + q * l ^ 2 / (8 * C) := by
  ring

end PressureLimitAndOutgassingProfileOf
